import Mathlib

/-!
# Exchange striction in a chain of alternating charges

Ions A and B alternate along a chain of fixed total length. A nearest-neighbour bond has exchange energy J(r) Sₙ·Sₙ₊₁, with J linear in the bond length r, and elastic energy kk d²/2. Here d is the change in bond length, kk the stiffness and jp = dJ/dr at the undistorted spacing. cb is the bond's spin product minus its mean over the chain.

In the period-four spin pattern, the spin product is g on bonds from A to B along +x and −g on bonds from B to A. A carries charge q1 and B −q1; ef is the macroscopic field along +x. ua and ub are the displacements of A and B, X1 = ua − ub, xmin is a particular value of X1, and gmin the energy per A–B pair there.

For general charges za1 on A and zb1 on B, the remaining ions carry −(za1 + zb1) and follow the pair's midpoint.
-/

open Real

namespace ExchangeStrictionInAChainOf

/-- The exchange-striction and elastic energy of a bond, with the spin product measured from its mean, equals a square in the length change d minus a term independent of d. -/
theorem bond_energy_complete_square (jp cb d kk : ℝ) (hkk : 0 < kk) :
    jp * cb * d + kk * d ^ 2 / 2 = kk * (d + jp * cb / kk) ^ 2 / 2 - jp ^ 2 * cb ^ 2 / (2 * kk) := by
  field_simp
  ring

/-- In the field ef, the derivative of the energy per pair with respect to the relative displacement X1 vanishes at X1 = (2 jp g + q1 ef)/(2 kk). -/
theorem pair_energy_stationary_at_xmin (jp g ef kk q1 xmin : ℝ) (hkk : 0 < kk) (hq1 : 0 < q1)
    (exmin : xmin = (2 * jp * g + q1 * ef) / (2 * kk)) :
    deriv (fun X1 ↦ (-jp) * g * X1 - jp * g * X1 + kk * X1 ^ 2 - q1 * ef * X1) xmin = 0 := by
  subst exmin
  have hder : HasDerivAt (fun X1 ↦ (-jp) * g * X1 - jp * g * X1 + kk * X1 ^ 2 - q1 * ef * X1) _ ((2 * jp * g + q1 * ef) / (2 * kk)) :=
    ((((hasDerivAt_id' _).const_mul ((-jp) * g)).fun_sub ((hasDerivAt_id' _).const_mul (jp * g))).fun_add (((hasDerivAt_id' _).fun_pow 2).const_mul kk)).fun_sub ((hasDerivAt_id' _).const_mul (q1 * ef))
  rw [hder.deriv]
  grind

/-- At the relative displacement xmin = (2 jp g + q1 ef)/(2 kk), the energy per pair is −(2 jp g + q1 ef)²/(4 kk). -/
theorem pair_energy_at_xmin (jp g ef kk q1 xmin gmin : ℝ) (hkk : 0 < kk) (hq1 : 0 < q1)
    (exmin : xmin = (2 * jp * g + q1 * ef) / (2 * kk))
    (egmin : gmin = (-jp) * g * xmin - jp * g * xmin + kk * xmin ^ 2 - q1 * ef * xmin) :
    gmin = (-(2 * jp * g + q1 * ef) ^ 2) / (4 * kk) := by
  subst egmin exmin
  field_simp
  ring

/-- Minus the derivative with respect to the field ef of the energy per pair, taken at the field-dependent displacement (2 jp g + q1 ef)/(2 kk), equals q1 jp g/kk at zero field. -/
theorem zero_field_dipole_from_energy_derivative (jp g kk q1 : ℝ) (hkk : 0 < kk) (hq1 : 0 < q1) :
    -deriv (fun ef ↦ (-jp) * g * ((2 * jp * g + q1 * ef) / (2 * kk)) - jp * g * ((2 * jp * g + q1 * ef) / (2 * kk)) + kk * ((2 * jp * g + q1 * ef) / (2 * kk)) ^ 2 - q1 * ef * ((2 * jp * g + q1 * ef) / (2 * kk))) 0 = q1 * jp * g / kk := by
  have hder : HasDerivAt (fun ef ↦ (-jp) * g * ((2 * jp * g + q1 * ef) / (2 * kk)) - jp * g * ((2 * jp * g + q1 * ef) / (2 * kk)) + kk * ((2 * jp * g + q1 * ef) / (2 * kk)) ^ 2 - q1 * ef * ((2 * jp * g + q1 * ef) / (2 * kk))) _ 0 :=
    (((((((hasDerivAt_id' _).const_mul q1).const_add (2 * jp * g)).div_const (2 * kk)).const_mul ((-jp) * g)).fun_sub (((((hasDerivAt_id' _).const_mul q1).const_add (2 * jp * g)).div_const (2 * kk)).const_mul (jp * g))).fun_add ((((((hasDerivAt_id' _).const_mul q1).const_add (2 * jp * g)).div_const (2 * kk)).fun_pow 2).const_mul kk)).fun_sub (((hasDerivAt_id' _).const_mul q1).fun_mul ((((hasDerivAt_id' _).const_mul q1).const_add (2 * jp * g)).div_const (2 * kk)))
  rw [hder.deriv]
  grind

/-- When the remaining ions follow the midpoint of the A–B pair, the dipole change per pair is half the charge difference za1 − zb1 times the relative displacement ua − ub. -/
theorem pair_dipole_change_eq_half_charge_difference (za1 zb1 ua ub : ℝ) :
    za1 * ua + zb1 * ub - (za1 + zb1) * (ua + ub) / 2 = (za1 - zb1) / 2 * (ua - ub) := by
  ring

end ExchangeStrictionInAChainOf
